import Mathlib

/-!
# Spacing of Al dopant planes in ZnO at fixed mean concentration

Al atoms in a ZnO film lie in flat, equally spaced planes. Here ss is the number of Al atoms per unit area of a plane, DD is the distance between planes, and CC = ss/DD is the mean Al concentration; all are positive. The in-plane spacing is ℓ = 1/√ss, and the anisotropy is A = DD/ℓ = DD·√ss. The arrangement is called isotropic when A = 1, which occurs at DD = CC^(−1/3). The positive number u = DD·CC^(1/3) is the plane spacing in units of this isotropic value. For square arrays stacked directly above one another, away from the film's surfaces, the greatest distance from a point to its nearest Al atom is taken to be r = ½√(2ℓ² + DD²). Thus 4r²·CC^(2/3) = 2/u + u², which equals 3 at isotropy.
-/

open Real

namespace SpacingOfAlDopantPlanesIn

/-- With the plane spacing written as ss/CC, the anisotropy (ss/CC)·√ss equals ss^(3/2)/CC. -/
theorem anisotropy_in_terms_of_areal_density (ss CC : ℝ) (hss : 0 < ss) (hCC : 0 < CC) :
    ss / CC * √ss = (√ss) ^ 3 / CC := by
  grind

/-- At fixed concentration CC, the derivative of the anisotropy DD·√(CC·DD) with respect to the plane spacing DD is (3/2)·√(CC·DD). -/
theorem derivative_of_anisotropy_in_plane_spacing (DD CC : ℝ) (hDD : 0 < DD) (hCC : 0 < CC) :
    deriv (fun DD ↦ DD * √(CC * DD)) DD = 3 / 2 * √(CC * DD) := by
  have hder : HasDerivAt (fun DD ↦ DD * √(CC * DD)) _ DD :=
    (hasDerivAt_id' _).fun_mul (((hasDerivAt_id' _).const_mul CC).sqrt (by positivity))
  rw [hder.deriv]
  field_simp
  rw [Real.sq_sqrt (by positivity)]
  ring

/-- For a positive reduced plane spacing u, the scaled squared greatest distance to the nearest Al atom, 2/u + u², minus its isotropic value 3 equals (u − 1)²(u + 2)/u. -/
theorem factored_excess_of_scaled_squared_greatest_distance (u : ℝ) (hu : 0 < u) :
    2 / u + u ^ 2 - 3 = (u - 1) ^ 2 * (u + 2) / u := by
  field_simp
  ring

end SpacingOfAlDopantPlanesIn
